import Mathlib

/-!
# Cloned liquid with a quadratic configurational entropy, and Carnahan–Starling identities

In Monasson's construction, m clones (m real, positive) share one metastable state at temperature T, with k_B = 1. Per particle, states of free energy f have configurational entropy Σ(f) = sg − (f − f0)²/(2·dl²), with maximum sg at f0 and width parameter dl. The expression m·f − T·Σ(f) is stationary at f = fst; its value there, Phi, is the free energy of the cloned liquid. TK = dl/√(2·sg) is the Kauzmann temperature. Below TK, the ideal glass has free energy f0 − dl·√(2·sg), the lower zero of Σ.

The last two theorems concern a three-dimensional hard-sphere liquid assumed to obey the Carnahan–Starling equation. There x is the packing fraction, gc the contact value of the pair distribution function, and pl the reduced pressure P/(ρT), with P the pressure and ρ the number density.
-/

open Real

namespace ClonedLiquidWithAQuadraticConfigurational

/-- At fst = f0 − m·dl²/T, the expression m·fst − T·Σ(fst) equals Phi = m·f0 − m²·dl²/(2T) − T·sg. -/
theorem cloned_free_energy_for_quadratic_entropy (m T dl sg f0 Phi fst : ℝ) (hm : 0 < m) (hT : 0 < T) (hdl : 0 < dl) (hsg : 0 < sg)
    (hf0 : 0 < f0) (ePhi : Phi = m * f0 - m ^ 2 * dl ^ 2 / (2 * T) - T * sg)
    (efst : fst = f0 - m * dl ^ 2 / T) :
    m * fst - T * (sg - (fst - f0) ^ 2 / (2 * dl ^ 2)) = Phi := by
  subst efst ePhi
  field_simp
  ring

/-- At m = T/TK, the free energy per clone Phi/m equals f0 − dl·√(2·sg), the lower zero of the configurational entropy. -/
theorem free_energy_per_clone_eq_lower_zero_of_entropy (T dl sg f0 TK : ℝ) (hT : 0 < T) (hdl : 0 < dl) (hsg : 0 < sg) (hf0 : 0 < f0)
    (eTK : TK = dl / √(2 * sg)) :
    (T / TK * f0 - (T / TK) ^ 2 * dl ^ 2 / (2 * T) - T * sg) / (T / TK) = f0 - dl * √(2 * sg) := by
  subst eTK
  grind

/-- The glass value f0 − dl·√(2·sg) minus the liquid free energy, Phi at m = 1, equals (1 − T/TK)²·dl²/(2T). -/
theorem glass_minus_liquid_free_energy (T dl sg f0 TK : ℝ) (hT : 0 < T) (hdl : 0 < dl) (hsg : 0 < sg) (hf0 : 0 < f0)
    (eTK : TK = dl / √(2 * sg)) :
    f0 - dl * √(2 * sg) - (1 * f0 - 1 ^ 2 * dl ^ 2 / (2 * T) - T * sg) = (1 - T / TK) ^ 2 * dl ^ 2 / (2 * T) := by
  subst eTK
  grind

/-- With the contact value gc = (1 − x/2)/(1 − x)³, the expression 1 + 4·x·gc equals the Carnahan–Starling reduced pressure (1 + x + x² − x³)/(1 − x)³. -/
theorem carnahan_starling_pressure_from_contact_value (x gc pl : ℝ) (hx : 0 < x) (hne : (1 - x) ^ 3 ≠ 0) (egc : gc = (1 - x / 2) / (1 - x) ^ 3)
    (epl : pl = (1 + x + x ^ 2 - x ^ 3) / (1 - x) ^ 3) :
    1 + 4 * x * gc = pl := by
  subst epl egc
  grind

/-- The Carnahan–Starling reduced pressure minus 3(1 + 2x)/(1 − x) equals (−2 + x + 10x² − 7x³)/(1 − x)³. -/
theorem carnahan_starling_pressure_difference_as_single_fraction (x pl : ℝ) (hx : 0 < x) (hne : (1 - x) ^ 3 ≠ 0) (hne1 : 1 - x ≠ 0)
    (epl : pl = (1 + x + x ^ 2 - x ^ 3) / (1 - x) ^ 3) :
    pl - 3 * (1 + 2 * x) / (1 - x) = ((-2) + x + 10 * x ^ 2 - 7 * x ^ 3) / (1 - x) ^ 3 := by
  subst epl
  field_simp
  ring

end ClonedLiquidWithAQuadraticConfigurational
